import Mathlib

/-!
# Barrier crossing with a fast transverse vibration: normal form, outer stationary point and Br + HBr kinetic energy

Classical motion crosses a barrier along the mass-scaled coordinate x, with momentum Pv. Averaging over a fast transverse vibration of action J and frequency ω(x) = ω₀ + ω₂x²/2 + ω₄x⁴/24 + … gives the Hamiltonian Pv²/2 + U, where U = −λ²x²/2 + Jω(x), ω₂ > 0 and ω₄ < 0.

Below the threshold J = λ²/ω₂, sg = √(λ² − ω₂J) is the instability exponent of the orbit at x = 0; Qn and Pn are the growing and shrinking coordinates. Above it, Dl = ω₂J − λ² and g4 = −Jω₄ are positive, and U − ω₀J = Dl·x²/2 − g4·x⁴/24 to fourth order.

For collinear Br–H–Br, Ma is the bromine mass, Mb the hydrogen mass, vR the time derivative of the Br–Br distance, and vz that of hydrogen's displacement from the Br–Br midpoint.
-/

open Real

namespace BarrierCrossingWithAFastTransverse

/-- For positive x, Pv and sg, the coordinates (Pv + sg·x)/√(2·sg) and (Pv − sg·x)/√(2·sg) have Poisson bracket 1 with respect to x and Pv. -/
theorem growing_and_shrinking_coordinates_poisson_bracket_eq_one (x Pv sg : ℝ) (hx : 0 < x) (hPv : 0 < Pv) (hsg : 0 < sg) :
    deriv (fun x ↦ (Pv + sg * x) / √(2 * sg)) x * deriv (fun Pv ↦ (Pv - sg * x) / √(2 * sg)) Pv - deriv (fun Pv ↦ (Pv + sg * x) / √(2 * sg)) Pv * deriv (fun x ↦ (Pv - sg * x) / √(2 * sg)) x = 1 := by
  have hder1 : HasDerivAt (fun x ↦ (Pv + sg * x) / √(2 * sg)) _ x :=
    (((hasDerivAt_id' _).const_mul sg).const_add Pv).div_const (√(2 * sg))
  have hder2 : HasDerivAt (fun Pv ↦ (Pv - sg * x) / √(2 * sg)) _ Pv :=
    ((hasDerivAt_id' _).sub_const (sg * x)).div_const (√(2 * sg))
  have hder3 : HasDerivAt (fun Pv ↦ (Pv + sg * x) / √(2 * sg)) _ Pv :=
    ((hasDerivAt_id' _).add_const (sg * x)).div_const (√(2 * sg))
  have hder4 : HasDerivAt (fun x ↦ (Pv - sg * x) / √(2 * sg)) _ x :=
    (((hasDerivAt_id' _).const_mul sg).const_sub Pv).div_const (√(2 * sg))
  rw [hder1.deriv, hder2.deriv, hder3.deriv, hder4.deriv]
  field_simp
  rw [Real.sq_sqrt (by positivity)]
  ring

/-- For positive x, Pv and sg, with Qn = (Pv + sg·x)/√(2·sg) and Pn = (Pv − sg·x)/√(2·sg), the product sg·Qn·Pn equals the quadratic barrier Hamiltonian Pv²/2 − sg²·x²/2. -/
theorem normal_form_product_eq_quadratic_barrier_hamiltonian (x Pv sg Pn Qn : ℝ) (hx : 0 < x) (hPv : 0 < Pv) (hsg : 0 < sg)
    (ePn : Pn = (Pv - sg * x) / √(2 * sg)) (eQn : Qn = (Pv + sg * x) / √(2 * sg)) :
    sg * Qn * Pn = Pv ^ 2 / 2 - sg ^ 2 * x ^ 2 / 2 := by
  subst eQn ePn
  field_simp
  rw [Real.sq_sqrt (by positivity)]
  ring

/-- For positive Dl and g4, the derivative of the quartic potential Dl·x²/2 − g4·x⁴/24 vanishes at x = √(6·Dl/g4). This is written as the derivative plus 1 being equal to 1. -/
theorem quartic_potential_stationary_at_outer_point (Dl g4 : ℝ) (hDl : 0 < Dl) (hg4 : 0 < g4) :
    deriv (fun x ↦ Dl * x ^ 2 / 2 - g4 * x ^ 4 / 24) (√(6 * Dl / g4)) + 1 = 1 := by
  have hder : HasDerivAt (fun x ↦ Dl * x ^ 2 / 2 - g4 * x ^ 4 / 24) _ (√(6 * Dl / g4)) :=
    ((((hasDerivAt_id' _).fun_pow 2).const_mul Dl).div_const 2).fun_sub ((((hasDerivAt_id' _).fun_pow 4).const_mul g4).div_const 24)
  rw [hder.deriv]
  grind

/-- For positive masses and positive vR and vz, the kinetic energies of the two bromine atoms and the hydrogen atom, with their velocities in the center-of-mass frame, add up to μ_R·vR²/2 + μ_z·vz²/2. The reduced masses are μ_R = Ma/2 and μ_z = 2·Ma·Mb/(2·Ma + Mb). -/
theorem collinear_kinetic_energy_in_reduced_masses (Ma Mb vR vz : ℝ) (hMa : 0 < Ma) (hMb : 0 < Mb) (hvR : 0 < vR) (hvz : 0 < vz) :
    Ma * ((-vR) / 2 - Mb * vz / (2 * Ma + Mb)) ^ 2 / 2 + Ma * (vR / 2 - Mb * vz / (2 * Ma + Mb)) ^ 2 / 2 + Mb * (2 * Ma * vz / (2 * Ma + Mb)) ^ 2 / 2 = Ma / 2 * vR ^ 2 / 2 + 2 * Ma * Mb / (2 * Ma + Mb) * vz ^ 2 / 2 := by
  field_simp
  ring

end BarrierCrossingWithAFastTransverse
